import Mathlib

/-!
# Relaxed energies in the linear T⊗(e+t₂) Jahn–Teller problem

A tetrahedral T₂ electronic state with real, normalised coefficients (x, y, z) couples linearly to harmonic e and t₂ displacements. With nuclear kinetic energy and spin–orbit coupling neglected, its energy after nuclear relaxation is −E_E − 3(E_T − E_E)S, where S = x²y² + y²z² + z²x².

In the first theorem, f1, k1 are the e coupling and force constants, f2, k2 those of t₂, Ae = E_E = f1²/(2·k1), and E_T = 2·f2²/(3·k2). The state is written in spherical angles, both zero.

In the next two, p is the common value of two of x², y², z²; the third is 1 − 2p.

In the last, f1, k1 and f2, k2 instead belong to two t₂ sets. Each contributes k·Q²/2 − f·Q·t along a displacement Q, with t the shared electronic factor (2xy for the xy component).
-/

open Real

namespace RelaxedEnergiesInTheLinearT

/-- For the tetragonal state (x, y, z) = (0, 0, 1), the relaxed energy −E_E − 3(E_T − E_E)S equals −E_E. -/
theorem tetragonal_relaxed_energy (f1 f2 k1 k2 Ae : ℝ) (hf1 : 0 < f1) (hf2 : 0 < f2) (hk1 : 0 < k1) (hk2 : 0 < k2)
    (eAe : Ae = f1 ^ 2 / (2 * k1)) :
    (-(f1 ^ 2 / (2 * k1))) - 3 * (2 * f2 ^ 2 / (3 * k2) - f1 ^ 2 / (2 * k1)) * ((sin 0 * cos 0) ^ 2 * (sin 0 * sin 0) ^ 2 + (sin 0 * sin 0) ^ 2 * (cos 0) ^ 2 + (cos 0) ^ 2 * (sin 0 * cos 0) ^ 2) = -Ae := by
  subst eAe
  norm_num

/-- When the squared electronic coefficients are p, p and 1 − 2p, the sum S = p² + 2p(1 − 2p) equals 2p − 3p². -/
theorem s_for_two_equal_squares (p : ℝ) (hp : 0 < p) :
    p ^ 2 + 2 * p * (1 - 2 * p) = 2 * p - 3 * p ^ 2 := by
  ring

/-- The difference between S = 2p − 3p² and the orthorhombic value 1/4 factors as 3(1/2 − p)(p − 1/6). -/
theorem s_minus_orthorhombic_value_factorization (p : ℝ) (hp : 0 < p) :
    2 * p - 3 * p ^ 2 - 1 / 4 = 3 * (1 / 2 - p) * (p - 1 / 6) := by
  ring

/-- At the displacements f1·t/k1 and f2·t/k2, the elastic and coupling energies of one component of two t₂ sets add up to −t²(f1²/k1 + f2²/k2)/2. -/
theorem relaxed_energy_of_two_t2_sets (f1 f2 k1 k2 t : ℝ) (hf1 : 0 < f1) (hf2 : 0 < f2) (hk1 : 0 < k1) (hk2 : 0 < k2)
    (ht : 0 < t) :
    k1 * (f1 * t / k1) ^ 2 / 2 + k2 * (f2 * t / k2) ^ 2 / 2 - (f1 * (f1 * t / k1) + f2 * (f2 * t / k2)) * t = (-t ^ 2) * (f1 ^ 2 / k1 + f2 ^ 2 / k2) / 2 := by
  field_simp
  ring

end RelaxedEnergiesInTheLinearT
